import Mathlib

/-!
# Orbital polarisation and spin-orbit coupling in a ferromagnet

In a ferromagnet with collinear spins, the orbital angular momentum of each spin channel responds linearly to perturbations. Of the spin-orbit coupling, only w·l_z·s_z is kept. L is the orbital angular momentum per atom along the spin axis, in units of ħ, and D is its spin-down minus its spin-up part. The orbital-polarisation energy is −bL²/2.

n2, n1, m1, m2 are the occupations of the d orbitals with magnetic quantum numbers 2, 1, −1, −2, summed over spin. ku and kd are the spin-up and spin-down orbital susceptibilities. f0 and g0 are L and D at b = 0, f1 and g1 those at b. p, q, r, t are readings of f0, f1, g0, g1. cf is the total susceptibility from p and q; Y = cf(1 + s·p/r)/2 is the spin-down one for s = 1. y is L in the energy theorem and the total susceptibility in the enhancement theorem.
-/

open Real

namespace OrbitalPolarisationAndSpinOrbitCoupling

/-- The derivative of the orbital-polarisation energy with respect to the occupation of the orbital with magnetic quantum number 2 is −2bL. -/
theorem deriv_polarisation_energy_wrt_occupation (b n2 n1 m1 m2 : ℝ) (hb : 0 < b) (hn2 : 0 < n2) (hn1 : 0 < n1) (hm1 : 0 < m1)
    (hm2 : 0 < m2) :
    deriv (fun n2 ↦ (-b) * (2 * n2 + n1 - m1 - 2 * m2) ^ 2 / 2) n2 = (-2) * b * (2 * n2 + n1 - m1 - 2 * m2) := by
  have hder : HasDerivAt (fun n2 ↦ (-b) * (2 * n2 + n1 - m1 - 2 * m2) ^ 2 / 2) _ n2 :=
    (((((((hasDerivAt_id' _).const_mul 2).add_const n1).sub_const m1).sub_const (2 * m2)).fun_pow 2).const_mul (-b)).div_const 2
  rw [hder.deriv]
  ring

/-- Without spin-orbit coupling, when L is shared between the spin channels in proportion to their susceptibilities, the energy is (1/(ku + kd) − b)L²/2. -/
theorem energy_with_momentum_shared_by_susceptibility (b ku kd y : ℝ) (hb : 0 < b) (hku : 0 < ku) (hkd : 0 < kd) (hy : 0 < y) :
    (ku * y / (ku + kd)) ^ 2 / (2 * ku) + (kd * y / (ku + kd)) ^ 2 / (2 * kd) - b * y ^ 2 / 2 = (1 / (ku + kd) - b) * y ^ 2 / 2 := by
  field_simp

/-- The total orbital susceptibility ku + kd equals (1 − f0/f1)/b, where f0 and f1 are the orbital angular momenta without and with orbital polarisation. -/
theorem total_susceptibility_from_orbital_momenta (b ku kd w f0 f1 : ℝ) (hb : 0 < b) (hku : 0 < ku) (hkd : 0 < kd) (hw : 0 < w)
    (hne : 1 - b * (ku + kd) ≠ 0) (hne1 : f1 ≠ 0) (ef0 : f0 = w * (kd - ku) / 2)
    (ef1 : f1 = f0 / (1 - b * (ku + kd))) :
    (1 - f0 / f1) / b = ku + kd := by
  subst ef1 ef0
  grind

/-- The spin-orbit parameter is twice the difference g0 between the spin channels without orbital polarisation, divided by the total susceptibility. -/
theorem spin_orbit_parameter_from_channel_difference (ku kd w g0 : ℝ) (hku : 0 < ku) (hkd : 0 < kd) (hw : 0 < w)
    (eg0 : g0 = w * (kd + ku) / 2) :
    2 * g0 / (ku + kd) = w := by
  subst eg0
  field_simp
  ring

/-- The spin-down susceptibility is half the total susceptibility times 1 + f0/g0. -/
theorem spin_down_susceptibility_from_momentum_ratio (ku kd w f0 g0 : ℝ) (hku : 0 < ku) (hkd : 0 < kd) (hw : 0 < w)
    (ef0 : f0 = w * (kd - ku) / 2) (eg0 : g0 = w * (kd + ku) / 2) :
    (ku + kd) * (1 + f0 / g0) / 2 = kd := by
  subst eg0 ef0
  field_simp
  ring

/-- In the linear model, the difference g1 between the spin channels with orbital polarisation equals g0 + f0(f1 − f0)/g0. -/
theorem channel_difference_with_polarisation_from_other_momenta (b ku kd w f0 f1 g0 g1 : ℝ) (hb : 0 < b) (hku : 0 < ku) (hkd : 0 < kd) (hw : 0 < w)
    (hne : 1 - b * (ku + kd) ≠ 0) (ef0 : f0 = w * (kd - ku) / 2)
    (ef1 : f1 = f0 / (1 - b * (ku + kd))) (eg0 : g0 = w * (kd + ku) / 2)
    (eg1 : g1 = g0 + b * (kd - ku) * f1) :
    g0 + f0 * (f1 - f0) / g0 = g1 := by
  subst eg1 eg0 ef1 ef0
  field_simp
  ring

/-- The squared derivatives of the total susceptibility (1 − p/q)/b with respect to the readings p and q add up to (p² + q²)/(b²q⁴). -/
theorem sum_sq_derivs_total_susceptibility (b p q : ℝ) (hb : 0 < b) (hp : 0 < p) (hq : 0 < q) :
    (deriv (fun p ↦ (1 - p / q) / b) p) ^ 2 + (deriv (fun q ↦ (1 - p / q) / b) q) ^ 2 = (p ^ 2 + q ^ 2) / (b ^ 2 * q ^ 4) := by
  have hder1 : HasDerivAt (fun p ↦ (1 - p / q) / b) _ p :=
    (((hasDerivAt_id' _).div_const q).const_sub 1).div_const b
  have hder2 : HasDerivAt (fun q ↦ (1 - p / q) / b) _ q :=
    (((hasDerivAt_const _ p).fun_div (hasDerivAt_id' _) (by positivity)).const_sub 1).div_const b
  rw [hder1.deriv, hder2.deriv]
  field_simp
  ring

/-- For positive s, the squared derivatives of Y with respect to the readings p, q and r, added up and divided by Y², equal a sum of three squares, one for each reading. -/
theorem relative_sum_sq_derivs_channel_susceptibility (b p q r s cf Y : ℝ) (hb : 0 < b) (hp : 0 < p) (hq : 0 < q) (hr : 0 < r) (hs : 0 < s)
    (hne : Y ^ 2 ≠ 0) (hne1 : q - p ≠ 0) (hne2 : q * (q - p) ≠ 0)
    (ecf : cf = (1 - p / q) / b) (eY : Y = cf * (1 + s * p / r) / 2) :
    ((deriv (fun p ↦ (1 - p / q) / b * (1 + s * p / r) / 2) p) ^ 2 + (deriv (fun q ↦ (1 - p / q) / b * (1 + s * p / r) / 2) q) ^ 2 + (deriv (fun r ↦ (1 - p / q) / b * (1 + s * p / r) / 2) r) ^ 2) / Y ^ 2 = (s / (r + s * p) - 1 / (q - p)) ^ 2 + (p / (q * (q - p))) ^ 2 + (s * p / (r * (r + s * p))) ^ 2 := by
  subst eY ecf
  have hder1 : HasDerivAt (fun p ↦ (1 - p / q) / b * (1 + s * p / r) / 2) _ p :=
    (((((hasDerivAt_id' _).div_const q).const_sub 1).div_const b).fun_mul ((((hasDerivAt_id' _).const_mul s).div_const r).const_add 1)).div_const 2
  have hder2 : HasDerivAt (fun q ↦ (1 - p / q) / b * (1 + s * p / r) / 2) _ q :=
    (((((hasDerivAt_const _ p).fun_div (hasDerivAt_id' _) (by positivity)).const_sub 1).div_const b).mul_const (1 + s * p / r)).div_const 2
  have hder3 : HasDerivAt (fun r ↦ (1 - p / q) / b * (1 + s * p / r) / 2) _ r :=
    ((((hasDerivAt_const _ (s * p)).fun_div (hasDerivAt_id' _) (by positivity)).const_add 1).const_mul ((1 - p / q) / b)).div_const 2
  rw [hder1.deriv, hder2.deriv, hder3.deriv]
  field_simp
  ring

/-- The deviation of the reading t from its predicted value r + p(q − p)/r has squared derivatives with respect to the four readings that add up to 1 + (1 − p(q − p)/r²)² + ((q − 2p)/r)² + (p/r)². -/
theorem sum_sq_derivs_deviation_from_prediction (p q r t : ℝ) (hp : 0 < p) (hq : 0 < q) (hr : 0 < r) (ht : 0 < t) :
    (deriv (fun t ↦ t - r - p * (q - p) / r) t) ^ 2 + (deriv (fun r ↦ t - r - p * (q - p) / r) r) ^ 2 + (deriv (fun p ↦ t - r - p * (q - p) / r) p) ^ 2 + (deriv (fun q ↦ t - r - p * (q - p) / r) q) ^ 2 = 1 + (1 - p * (q - p) / r ^ 2) ^ 2 + ((q - 2 * p) / r) ^ 2 + (p / r) ^ 2 := by
  have hder1 : HasDerivAt (fun t ↦ t - r - p * (q - p) / r) _ t :=
    ((hasDerivAt_id' _).sub_const r).sub_const (p * (q - p) / r)
  have hder2 : HasDerivAt (fun r ↦ t - r - p * (q - p) / r) _ r :=
    ((hasDerivAt_id' _).const_sub t).fun_sub ((hasDerivAt_const _ (p * (q - p))).fun_div (hasDerivAt_id' _) (by positivity))
  have hder3 : HasDerivAt (fun p ↦ t - r - p * (q - p) / r) _ p :=
    (((hasDerivAt_id' _).fun_mul ((hasDerivAt_id' _).const_sub q)).div_const r).const_sub (t - r)
  have hder4 : HasDerivAt (fun q ↦ t - r - p * (q - p) / r) _ q :=
    ((((hasDerivAt_id' _).sub_const p).const_mul p).div_const r).const_sub (t - r)
  rw [hder1.deriv, hder2.deriv, hder3.deriv, hder4.deriv]
  ring

/-- The logarithmic derivative of the enhancement factor 1/(1 − by) with respect to the logarithm of the total susceptibility y is by/(1 − by). -/
theorem relative_sensitivity_of_enhancement_factor (b y : ℝ) (hb : 0 < b) (hy : 0 < y) (hne : 1 - b * y ≠ 0) :
    deriv (fun y ↦ 1 / (1 - b * y)) y * y * (1 - b * y) = b * y / (1 - b * y) := by
  have hder : HasDerivAt (fun y ↦ 1 / (1 - b * y)) _ y :=
    (hasDerivAt_const _ 1).fun_div (((hasDerivAt_id' _).const_mul b).const_sub 1) hne
  rw [hder.deriv]
  field_simp
  ring

end OrbitalPolarisationAndSpinOrbitCoupling
